import Mathlib

/-!
# Ion fluxes in a binary salt solution and the time to saturation at a dissolving anode

An ideal dilute solution of one salt, with ions of charge numbers n and −n both at concentration c, carries the current density i along x. The Nernst–Planck fluxes are −Dp·(g + ef) for cations and −Dm·(g − ef) for anions. Dp and Dm are the diffusion coefficients, g = ∂c/∂x (taken positive here), j = i/(nF), and ef = c·∂ψ/∂x with the scaled potential ψ = nFφ/(RT).

A metal anode dissolving at constant i into a stagnant, infinitely deep bath reaches saturation at its surface after the time πD[nF(cs − cb)/(2i)]². Here cs is the saturation concentration and cb the initial one. With supporting electrolyte, D = Dp. With the metal salt alone, D becomes 2·Dp·Dm/(Dp + Dm) and i is multiplied by Dm/(Dp + Dm).
-/

open Real

namespace IonFluxesInABinarySalt

/-- With ef = −(j + (Dp − Dm)·g)/(Dp + Dm), the cation flux minus the anion flux equals j. -/
theorem cation_flux_sub_anion_flux_eq_current (Dp Dm g j ef : ℝ) (hDp : 0 < Dp) (hDm : 0 < Dm) (hg : 0 < g) (hj : 0 < j)
    (eef : ef = (-(j + (Dp - Dm) * g)) / (Dp + Dm)) :
    (-Dp) * (g + ef) + Dm * (g - ef) = j := by
  subst eef
  field_simp
  ring

/-- With the same ef, the cation flux is the fraction Dp/(Dp + Dm) of j minus g times the salt diffusion coefficient 2·Dp·Dm/(Dp + Dm). -/
theorem cation_flux_eq_transference_sub_diffusion (Dp Dm g j ef : ℝ) (hDp : 0 < Dp) (hDm : 0 < Dm) (hg : 0 < g) (hj : 0 < j)
    (eef : ef = (-(j + (Dp - Dm) * g)) / (Dp + Dm)) :
    (-Dp) * (g + ef) = Dp / (Dp + Dm) * j - 2 * Dp * Dm / (Dp + Dm) * g := by
  subst eef
  field_simp
  ring

/-- The ratio of the saturation time without supporting electrolyte to the time with it, at equal i and cs − cb, is 2(1 + Dp/Dm). It is written here in terms of the diffusion coefficients, with the common factors cancelled. -/
theorem unsupported_to_supported_saturation_time_ratio (Dp Dm : ℝ) (hDp : 0 < Dp) (hDm : 0 < Dm) :
    2 * Dp * Dm / (Dp + Dm) / (Dp * (Dm / (Dp + Dm)) ^ 2) = 2 * (1 + Dp / Dm) := by
  field_simp
  ring

/-- At fixed cb, the derivative of (cs − cb)² with respect to cs, multiplied by cs and divided by (cs − cb)², equals 2·cs/(cs − cb). This is the relative sensitivity of the squared saturation margin to the saturation concentration. -/
theorem relative_sensitivity_of_squared_saturation_margin (cs cb : ℝ) (hcs : 0 < cs) (hcb : 0 < cb) (hne : (cs - cb) ^ 2 ≠ 0) (hne1 : cs - cb ≠ 0) :
    cs * deriv (fun cs ↦ (cs - cb) ^ 2) cs / (cs - cb) ^ 2 = 2 * cs / (cs - cb) := by
  have hder : HasDerivAt (fun cs ↦ (cs - cb) ^ 2) _ cs :=
    ((hasDerivAt_id' _).sub_const cb).fun_pow 2
  rw [hder.deriv]
  field_simp
  ring

end IonFluxesInABinarySalt
